import Mathlib

/-!
# Gap plasmon between two metal surfaces with displaced induced charge

Two identical metals fill z<0 and z>w, with vacuum between. The premises are linear response, electrostatics, no losses, non-overlapping electron densities and the permittivity ε = 1−ωp²/ω² (ωp: plasma frequency). Potentials vary as cos(qx) along the surfaces, with wave number q and frequency ω; u = 2ω²/ωp², so ε = 1−2/u. The length d is the induced charge's centroid (Feibelman parameter), measured from the metal's edge toward the vacuum.

An applied potential exp(qz) induces −g·exp(−qz); gD is this surface response g for a charge layer thin compared with 1/q. Gap modes obey g·exp(−qw) = ±1; uL and uH are u on the low and high branches to first order in qd.

A sheet model, with one charge sheet a distance d outside each edge, has g = Ω²exp(2qd)/(Ω²−ω²), where Ω² = ωp²/(2(1+qd)), and the modes u = (1∓exp(−q(w−2d)))/(1+qd).
-/

open Real

namespace GapPlasmonBetweenTwoMetalSurfaces

/-- With ε = 1 − 2/u, the surface response (ε − 1)(1 + qd)/(ε + 1 − (ε − 1)qd) equals gD = (1 + qd)/(1 − qd − u). -/
theorem surface_response_in_terms_of_reduced_frequency (q d u gD : ℝ) (hq : 0 < q) (hd : 0 < d) (hu : 0 < u) (hne : 1 - q * d - u ≠ 0)
    (hne1 : 1 - 2 / u + 1 - (1 - 2 / u - 1) * q * d ≠ 0)
    (egD : gD = (1 + q * d) / (1 - q * d - u)) :
    (1 - 2 / u - 1) * (1 + q * d) / (1 - 2 / u + 1 - (1 - 2 / u - 1) * q * d) = gD := by
  subst egD
  grind

/-- At uL = 1 − qd − (1 + qd)·exp(−qw), the thin-layer response satisfies the gap mode condition g·exp(−qw) = 1. -/
theorem low_branch_satisfies_gap_mode_condition (q d w uL : ℝ) (hq : 0 < q) (hd : 0 < d) (hw : 0 < w) (hne : 1 - q * d - uL ≠ 0)
    (euL : uL = 1 - q * d - (1 + q * d) * exp ((-q) * w)) :
    (1 + q * d) / (1 - q * d - uL) * exp ((-q) * w) = 1 := by
  subst euL
  field_simp
  ring

/-- At uH = 1 − qd + (1 + qd)·exp(−qw), the thin-layer response satisfies the gap mode condition g·exp(−qw) = −1. -/
theorem high_branch_satisfies_gap_mode_condition (q d w uH : ℝ) (hq : 0 < q) (hd : 0 < d) (hw : 0 < w) (hne : 1 - q * d - uH ≠ 0)
    (euH : uH = 1 - q * d + (1 + q * d) * exp ((-q) * w)) :
    (1 + q * d) / (1 - q * d - uH) * exp ((-q) * w) = -1 := by
  subst euH
  field_simp
  ring

/-- The sheet model's electron displacement pattern inside the metal at z < 0, with (x, z) components exp(qz)·(−sin(qx), cos(qx)), has zero divergence. -/
theorem displacement_pattern_is_divergence_free (q x z : ℝ) (hq : 0 < q) :
    deriv (fun x ↦ (-exp (q * z)) * sin (q * x)) x = -deriv (fun z ↦ exp (q * z) * cos (q * x)) z := by
  have hder1 : HasDerivAt (fun x ↦ (-exp (q * z)) * sin (q * x)) _ x :=
    ((hasDerivAt_id' _).const_mul q).sin.const_mul (-exp (q * z))
  have hder2 : HasDerivAt (fun z ↦ exp (q * z) * cos (q * x)) _ z :=
    ((hasDerivAt_id' _).const_mul q).exp.mul_const (cos (q * x))
  rw [hder1.deriv, hder2.deriv]
  ring

/-- At q = 0, the inverse surface response 1/g of the sheet model equals 1 − u. -/
theorem sheet_model_inverse_response_at_zero_wave_number (d u : ℝ) (hd : 0 < d) (hu : 0 < u)
    (hne : 1 / (2 * (1 + 0 * d)) * exp (2 * 0 * d) / (1 / (2 * (1 + 0 * d)) - u / 2) ≠ 0)
    (hne1 : 1 / (2 * (1 + 0 * d)) - u / 2 ≠ 0) (hne2 : 2 * (1 + 0 * d) ≠ 0) :
    1 / (1 / (2 * (1 + 0 * d)) * exp (2 * 0 * d) / (1 / (2 * (1 + 0 * d)) - u / 2)) = 1 - u := by
  simp
  ring

/-- At q = 0, the inverse of the thin-layer response (1 + qd)/(1 − qd − u) equals 1 − u. -/
theorem thin_layer_inverse_response_at_zero_wave_number (d u : ℝ) (hd : 0 < d) (hu : 0 < u) (hne : (1 + 0 * d) / (1 - 0 * d - u) ≠ 0)
    (hne1 : 1 - 0 * d - u ≠ 0) :
    1 / ((1 + 0 * d) / (1 - 0 * d - u)) = 1 - u := by
  field_simp
  ring

/-- At fixed u and d, the derivative of the inverse thin-layer response with respect to q is −d(2 − u) at q = 0. -/
theorem thin_layer_inverse_response_slope_at_zero_wave_number (d u : ℝ) (hd : 0 < d) (hu : 0 < u) (hne : (1 + 0 * d) / (1 - 0 * d - u) ≠ 0)
    (hne1 : 1 - 0 * d - u ≠ 0) :
    deriv (fun q ↦ 1 / ((1 + q * d) / (1 - q * d - u))) 0 = (-d) * (2 - u) := by
  have hder : HasDerivAt (fun q ↦ 1 / ((1 + q * d) / (1 - q * d - u))) _ 0 :=
    (hasDerivAt_const _ 1).fun_div ((((hasDerivAt_id' _).mul_const d).const_add 1).fun_div ((((hasDerivAt_id' _).mul_const d).const_sub 1).sub_const u) (by positivity)) (by positivity)
  rw [hder.deriv]
  field_simp
  ring

/-- On the low branch, the derivative of the sheet model's u with respect to d, taken at d = 0, equals the d-derivative of the first-order result 1 − qd − (1 + qd)·exp(−qw) at any d > 0. -/
theorem low_branch_centroid_slope_matches_sheet_model (q d w : ℝ) (hq : 0 < q) (hd : 0 < d) (hw : 0 < w) (hne : 1 + q * 0 ≠ 0) :
    deriv (fun d ↦ (1 - exp ((-q) * (w - 2 * d))) / (1 + q * d)) 0 = deriv (fun d ↦ 1 - q * d - (1 + q * d) * exp ((-q) * w)) d := by
  have hder1 : HasDerivAt (fun d ↦ (1 - exp ((-q) * (w - 2 * d))) / (1 + q * d)) _ 0 :=
    (((((hasDerivAt_id' _).const_mul 2).const_sub w).const_mul (-q)).exp.const_sub 1).fun_div (((hasDerivAt_id' _).const_mul q).const_add 1) (by positivity)
  have hder2 : HasDerivAt (fun d ↦ 1 - q * d - (1 + q * d) * exp ((-q) * w)) _ d :=
    (((hasDerivAt_id' _).const_mul q).const_sub 1).fun_sub ((((hasDerivAt_id' _).const_mul q).const_add 1).mul_const (exp ((-q) * w)))
  rw [hder1.deriv, hder2.deriv]
  ring

/-- On the high branch, the derivative of the sheet model's u with respect to d, taken at d = 0, equals the d-derivative of the first-order result 1 − qd + (1 + qd)·exp(−qw) at any d > 0. -/
theorem high_branch_centroid_slope_matches_sheet_model (q d w : ℝ) (hq : 0 < q) (hd : 0 < d) (hw : 0 < w) (hne : 1 + q * 0 ≠ 0) :
    deriv (fun d ↦ (1 + exp ((-q) * (w - 2 * d))) / (1 + q * d)) 0 = deriv (fun d ↦ 1 - q * d + (1 + q * d) * exp ((-q) * w)) d := by
  have hder1 : HasDerivAt (fun d ↦ (1 + exp ((-q) * (w - 2 * d))) / (1 + q * d)) _ 0 :=
    (((((hasDerivAt_id' _).const_mul 2).const_sub w).const_mul (-q)).exp.const_add 1).fun_div (((hasDerivAt_id' _).const_mul q).const_add 1) (by positivity)
  have hder2 : HasDerivAt (fun d ↦ 1 - q * d + (1 + q * d) * exp ((-q) * w)) _ d :=
    (((hasDerivAt_id' _).const_mul q).const_sub 1).fun_add ((((hasDerivAt_id' _).const_mul q).const_add 1).mul_const (exp ((-q) * w)))
  rw [hder1.deriv, hder2.deriv]
  ring

end GapPlasmonBetweenTwoMetalSurfaces
